import Mathlib

/-!
# Curvature of a coherent bilayer and Stoney's formula

A coherent film of thickness f lies on a substrate of thickness s. Both are cubic with (001) surfaces, and no external force or moment acts. Deflections are small, and the in-plane strain is equal in both directions and linear in the height z, measured from the interface towards the film.

Mf and Ms are the biaxial moduli of film and substrate. The mismatch e is the stress-free in-plane lattice parameter of the film minus that of the substrate, divided by the latter. A0, A1 and A2 are the integrals of the biaxial modulus times 1, z and z² over both layers.

Force and moment balance give the bilayer curvature 6·Mf·Ms·f·s·(f + s)·e/Den. Stoney's formula gives kstoney = 6·Mf·f·e/(Ms·s²). Further, r = f/s, q = Mf/Ms, and ratio is Stoney's curvature divided by the bilayer curvature.
-/

open Real

namespace CurvatureOfACoherentBilayerAnd

/-- With Stoney's curvature, the uniform stretch of the substrate and the bending strain at its top face add up to 4·Mf·f·e/(Ms·s). -/
theorem stoney_substrate_top_strain (f s Mf Ms e kstoney : ℝ) (hf : 0 < f) (hs : 0 < s) (hMf : 0 < Mf) (hMs : 0 < Ms)
    (he : 0 < e) (ekstoney : kstoney = 6 * Mf * f * e / (Ms * s ^ 2)) :
    Mf * f * e / (Ms * s) + kstoney * s / 2 = 4 * Mf * f * e / (Ms * s) := by
  subst ekstoney
  field_simp
  ring

/-- The determinant A0·A2 − A1² of the force and moment balance equals Den/12. -/
theorem balance_determinant_eq_den_div_twelve (f s Mf Ms A0 A1 A2 Den : ℝ) (hf : 0 < f) (hs : 0 < s) (hMf : 0 < Mf) (hMs : 0 < Ms)
    (eA0 : A0 = Mf * f + Ms * s) (eA1 : A1 = (Mf * f ^ 2 - Ms * s ^ 2) / 2)
    (eA2 : A2 = (Mf * f ^ 3 + Ms * s ^ 3) / 3)
    (eDen : Den = Mf ^ 2 * f ^ 4 + Ms ^ 2 * s ^ 4 + 2 * Mf * Ms * f * s * (2 * f ^ 2 + 3 * f * s + 2 * s ^ 2)) :
    A0 * A2 - A1 ^ 2 = Den / 12 := by
  subst eDen eA2 eA1 eA0
  ring

/-- Stoney's curvature divided by the bilayer curvature is (1 + 4qr + 6qr² + 4qr³ + q²r⁴)/(1 + r), which depends only on the thickness ratio r and the modulus ratio q. -/
theorem stoney_to_bilayer_curvature_ratio (s Ms e r q ratio : ℝ) (hs : 0 < s) (hMs : 0 < Ms) (he : 0 < e) (hr : 0 < r) (hq : 0 < q)
    (eratio : ratio = (1 + 4 * q * r + 6 * q * r ^ 2 + 4 * q * r ^ 3 + q ^ 2 * r ^ 4) / (1 + r)) :
    6 * (q * Ms) * (r * s) * e / (Ms * s ^ 2) / (6 * (q * Ms) * Ms * (r * s) * s * (r * s + s) * e / ((q * Ms) ^ 2 * (r * s) ^ 4 + Ms ^ 2 * s ^ 4 + 2 * (q * Ms) * Ms * (r * s) * s * (2 * (r * s) ^ 2 + 3 * (r * s) * s + 2 * s ^ 2))) = ratio := by
  subst eratio
  field_simp
  ring

/-- When film and substrate have the same biaxial modulus, the bilayer curvature is 6·e·r/(s·(1 + r)³). -/
theorem bilayer_curvature_equal_moduli (s Ms e r : ℝ) (hs : 0 < s) (hMs : 0 < Ms) (he : 0 < e) (hr : 0 < r) :
    6 * Ms * Ms * (r * s) * s * (r * s + s) * e / (Ms ^ 2 * (r * s) ^ 4 + Ms ^ 2 * s ^ 4 + 2 * Ms * Ms * (r * s) * s * (2 * (r * s) ^ 2 + 3 * (r * s) * s + 2 * s ^ 2)) = 6 * e * r / (s * (1 + r) ^ 3) := by
  field_simp
  ring

/-- The factor r/(1 + r)³, which carries the dependence of the equal-moduli curvature on film thickness at fixed s, has the derivative (1 − 2r)/(1 + r)⁴ with respect to r. -/
theorem deriv_equal_moduli_thickness_factor (r : ℝ) (hr : 0 < r) :
    deriv (fun r ↦ r / (1 + r) ^ 3) r = (1 - 2 * r) / (1 + r) ^ 4 := by
  have hder : HasDerivAt (fun r ↦ r / (1 + r) ^ 3) _ r :=
    (hasDerivAt_id' _).fun_div (((hasDerivAt_id' _).const_add 1).fun_pow 3) (by positivity)
  rw [hder.deriv]
  field_simp
  ring

/-- For a film as thick as the substrate, the expression for Stoney's curvature divided by the bilayer curvature becomes (1 + 14q + q²)/2. -/
theorem curvature_ratio_equal_thickness (q : ℝ) (hq : 0 < q) :
    (1 + 4 * q * 1 + 6 * q * 1 ^ 2 + 4 * q * 1 ^ 3 + q ^ 2 * 1 ^ 4) / (1 + 1) = (1 + 14 * q + q ^ 2) / 2 := by
  ring

end CurvatureOfACoherentBilayerAnd
